import Mathlib

/-!
# Magnon pole and mass dependence of the magnon stiffness in a fully polarised band

Electrons of density nn and mass M fill only the spin-up states of a three-dimensional parabolic band at zero temperature. Opposite spins repel through a contact interaction Us > 0, giving the Hartree–Fock splitting Δ = Us·nn, assumed larger than the Fermi energy E_F.

The transverse spin susceptibility is taken as the particle-hole ladder sum χ₀/(1 − Us·χ₀). At zero wave vector, χ₀ = nn/(Us·nn − w), where w is the frequency measured as an energy.

At small wave vector q the magnon energy is Dq². The stiffness is taken as D = bb·(1 − aa), with bb = ħ²/(2M) and aa = (4/5)·E_F/Δ, both at the reference mass M. Multiplying the mass by lam at fixed density and interaction gives D(lam) = (bb/lam)·(1 − aa/lam), as long as the band stays fully polarised.
-/

open Real

namespace MagnonPoleAndMassDependenceOf

/-- At zero wave vector and positive energy w, with nonzero denominators, the ladder sum χ₀/(1 − Us·χ₀) equals −nn/w, independently of the interaction. -/
theorem ladder_susceptibility_at_zero_wave_vector (w nn Us : ℝ) (hw : 0 < w) (hnn : 0 < nn) (hUs : 0 < Us)
    (hne : 1 - Us * nn / (Us * nn - w) ≠ 0) (hne1 : Us * nn - w ≠ 0) :
    nn / (Us * nn - w) / (1 - Us * nn / (Us * nn - w)) = (-nn) / w := by
  grind

/-- Multiplying the mass by lam > 0 changes the magnon stiffness by D(lam) − D(1) = bb·(lam − 1)·(aa − (1 − aa)·lam)/lam². -/
theorem stiffness_change_under_mass_scaling (bb lam aa : ℝ) (hbb : 0 < bb) (hlam : 0 < lam) (haa : 0 < aa) :
    bb / lam * (1 - aa / lam) - bb * (1 - aa) = bb * (lam - 1) * (aa - (1 - aa) * lam) / lam ^ 2 := by
  field_simp
  ring

/-- The derivative of the magnon stiffness D(lam) with respect to the mass factor lam, at lam = 1, equals bb·(2·aa − 1). -/
theorem stiffness_slope_at_reference_mass (bb aa : ℝ) (hbb : 0 < bb) (haa : 0 < aa) :
    deriv (fun lam ↦ bb / lam * (1 - aa / lam)) 1 = bb * (2 * aa - 1) := by
  have hder : HasDerivAt (fun lam ↦ bb / lam * (1 - aa / lam)) _ 1 :=
    ((hasDerivAt_const _ bb).fun_div (hasDerivAt_id' _) (by positivity)).fun_mul (((hasDerivAt_const _ aa).fun_div (hasDerivAt_id' _) (by positivity)).const_sub 1)
  rw [hder.deriv]
  ring

end MagnonPoleAndMassDependenceOf
